import Mathlib

/-!
# Coulomb repulsion of two exponential clouds and the two-electron atom

Two rigid unit clouds with densities a³exp(−ar)/(8π) and b³exp(−br)/(8π), centred R apart, repel with energy KJ, where K = e²/(4πε₀ε) and ε is the relative permittivity. At wavenumber k their Fourier transforms are fa² and fb², with fa = a²/(a²+k²) and fb = b²/(b²+k²). For a ≠ b, A = b²/(b²−a²) and B = 1−A.

Two results are taken as given. For equal exponents, with x = aR, the fractional deficit 1−RJ from the point-charge value is Dx = (1+11x/16+3x²/16+x³/48)exp(−x). At coincident centres, J(0) = ab(a²+3ab+b²)/[2(a+b)³]. Write t = a/b and jt = (1+3t+t²)/(1+t)³.

Two singlet electrons of mass m (free-electron units) occupy the orbital exp(−ζr/ℓ) around a charge Ze, with ℓ = ε/m Bohr radii. Their energy, also given, is ζ²−2Zζ+5ζ/8 in units of m/ε² hartree. Emin denotes −Z²+5Z/8−25/256, the variational energy for Z > 5/16.
-/

open Real

namespace CoulombRepulsionOfTwoExponentialClouds

/-- For unequal exponents, the product of fa and fb, the square roots of the clouds' Fourier transforms, splits into the partial fractions A·fa + B·fb. -/
theorem form_factor_roots_partial_fractions (a b k A B fa fb : ℝ) (ha : 0 < a) (hb : 0 < b) (hk : 0 < k) (hne : b ^ 2 - a ^ 2 ≠ 0)
    (eA : A = b ^ 2 / (b ^ 2 - a ^ 2)) (eB : B = 1 - A) (efa : fa = a ^ 2 / (a ^ 2 + k ^ 2))
    (efb : fb = b ^ 2 / (b ^ 2 + k ^ 2)) :
    fa * fb = A * fa + B * fb := by
  subst efb efa eB eA
  field_simp
  ring

/-- For unequal exponents, the product fa²·fb² of the two clouds' Fourier transforms equals A²(fa² + 2B·fa) + B²(fb² + 2A·fb). -/
theorem form_factor_product_partial_fractions (a b k A B fa fb : ℝ) (ha : 0 < a) (hb : 0 < b) (hk : 0 < k) (hne : b ^ 2 - a ^ 2 ≠ 0)
    (eA : A = b ^ 2 / (b ^ 2 - a ^ 2)) (eB : B = 1 - A) (efa : fa = a ^ 2 / (a ^ 2 + k ^ 2))
    (efb : fb = b ^ 2 / (b ^ 2 + k ^ 2)) :
    fa ^ 2 * fb ^ 2 = A ^ 2 * (fa ^ 2 + 2 * B * fa) + B ^ 2 * (fb ^ 2 + 2 * A * fb) := by
  subst efb efa eB eA
  field_simp
  ring

/-- For equal exponents and x > 0, the fractional deficit Dx from point-charge repulsion, divided by (x³/48)exp(−x), is exactly 1 + 9/x + 33/x² + 48/x³. -/
theorem equal_exponent_deficit_in_inverse_powers (x Dx : ℝ) (hx : 0 < x)
    (eDx : Dx = (1 + 11 * x / 16 + 3 * x ^ 2 / 16 + x ^ 3 / 48) * exp (-x)) :
    48 * Dx * exp x / x ^ 3 = 1 + 9 / x + 33 / x ^ 2 + 48 / x ^ 3 := by
  subst eDx
  simp only [Real.exp_add, Real.exp_sub, Real.exp_neg]
  field_simp
  ring

/-- With b = a/t, the expression for the Coulomb integral J(0) at coincident centres equals a/2 times jt, a function of the exponent ratio t alone. -/
theorem coincident_coulomb_integral_in_exponent_ratio (a t jt : ℝ) (ha : 0 < a) (ht : 0 < t) (ejt : jt = (1 + 3 * t + t ^ 2) / (1 + t) ^ 3) :
    a * (a / t) * (a ^ 2 + 3 * a * (a / t) + (a / t) ^ 2) / (2 * (a + a / t) ^ 3) = a * jt / 2 := by
  subst ejt
  field_simp
  ring

/-- For equal exponents, the expression for the Coulomb integral J(0) at coincident centres equals 5/8 of a/2. -/
theorem coincident_coulomb_integral_equal_exponents (a : ℝ) (ha : 0 < a) :
    a * a * (a ^ 2 + 3 * a * a + a ^ 2) / (2 * (a + a) ^ 3) = 5 / 8 * (a / 2) := by
  field_simp
  ring

/-- At the screened exponent ζ = Z − 5/16, the two-electron energy expression ζ² − 2Zζ + 5ζ/8 takes the value Emin = −Z² + 5Z/8 − 25/256. -/
theorem two_electron_energy_at_screened_exponent (Z Emin : ℝ) (hZ : 0 < Z) (eEmin : Emin = (-Z ^ 2) + 5 * Z / 8 - 25 / 256) :
    (Z - 5 / 16) ^ 2 - 2 * Z * (Z - 5 / 16) + 5 * (Z - 5 / 16) / 8 = Emin := by
  subst eEmin
  ring

end CoulombRepulsionOfTwoExponentialClouds
